import Mathlib

/-!
# Time-bin Bell analyser with an ancilla pair: splitter identities, parity and swapping

A Bell analyser receives two photons at ports a, b in early (0) or late (1) time bins. Real variables stand for commuting creation operators; digits label bins. The Bell states are Ψ± = (a₀b₁±a₁b₀)/√2 and Φ± = (a₀b₀±a₁b₁)/√2. Spectra and polarisations are identical, phases stable, optics lossless.

A balanced splitter substitutes a → (x+y)/√2, b → (x−y)/√2; its outputs x, y are also called cc, dd. An ancilla pair in Φ+ passes its own splitter, with outputs ff, gg. Further splitters mix cc, ff into detectors p, q, and dd, gg into r, s. In each bin, A = cc²−dd², B = ff²−gg², S = (p²+q²−r²−s²)/2 and D = pq−rs. midP and midM are the output parts with two early and two late photons for signals Φ+ and Φ−, respectively.

In the swapping theorem, k, m are kept photons and x, y instead denote their sent partners.
-/

open Real

namespace TimeBinBellAnalyserWithAn

/-- The balanced splitter turns Ψ+ into (x₀x₁ − y₀y₁)/√2, whose terms have an early and a late photon at the same port. -/
theorem psi_plus_exits_at_same_port (x0 x1 y0 y1 : ℝ) :
    ((x0 + y0) * (x1 - y1) + (x1 + y1) * (x0 - y0)) / (2 * √2) = (x0 * x1 - y0 * y1) / √2 := by
  ring

/-- The balanced splitter turns Ψ− into (y₀x₁ − x₀y₁)/√2, whose terms have an early and a late photon at different ports. -/
theorem psi_minus_exits_at_different_ports (x0 x1 y0 y1 : ℝ) :
    ((x0 + y0) * (x1 - y1) - (x1 + y1) * (x0 - y0)) / (2 * √2) = (y0 * x1 - x0 * y1) / √2 := by
  ring

/-- The part of the Φ+ output with two early photons, (S₀S₁ − D₀D₁)/4, is unchanged when the signs of q and s are reversed together in both bins. -/
theorem phi_plus_two_early_part_even_in_q_s (p0 p1 q0 q1 r0 r1 s0 s1 D0 D1 S0 S1 midP : ℝ) (eD0 : D0 = p0 * q0 - r0 * s0)
    (eD1 : D1 = p1 * q1 - r1 * s1) (eS0 : S0 = (p0 ^ 2 + q0 ^ 2 - r0 ^ 2 - s0 ^ 2) / 2)
    (eS1 : S1 = (p1 ^ 2 + q1 ^ 2 - r1 ^ 2 - s1 ^ 2) / 2)
    (emidP : midP = (S0 * S1 - D0 * D1) / 4) :
    ((p0 ^ 2 + (-q0) ^ 2 - r0 ^ 2 - (-s0) ^ 2) / 2 * ((p1 ^ 2 + (-q1) ^ 2 - r1 ^ 2 - (-s1) ^ 2) / 2) - (p0 * (-q0) - r0 * (-s0)) * (p1 * (-q1) - r1 * (-s1))) / 4 = midP := by
  subst emidP eS1 eS0 eD1 eD0
  ring

/-- The part of the Φ− output with two early photons, (D₀S₁ − S₀D₁)/4, changes sign when the signs of q and s are reversed together in both bins. -/
theorem phi_minus_two_early_part_odd_in_q_s (p0 p1 q0 q1 r0 r1 s0 s1 D0 D1 S0 S1 midM : ℝ) (eD0 : D0 = p0 * q0 - r0 * s0)
    (eD1 : D1 = p1 * q1 - r1 * s1) (eS0 : S0 = (p0 ^ 2 + q0 ^ 2 - r0 ^ 2 - s0 ^ 2) / 2)
    (eS1 : S1 = (p1 ^ 2 + q1 ^ 2 - r1 ^ 2 - s1 ^ 2) / 2)
    (emidM : midM = (D0 * S1 - S0 * D1) / 4) :
    ((p0 * (-q0) - r0 * (-s0)) * ((p1 ^ 2 + (-q1) ^ 2 - r1 ^ 2 - (-s1) ^ 2) / 2) - (p0 ^ 2 + (-q0) ^ 2 - r0 ^ 2 - (-s0) ^ 2) / 2 * (p1 * (-q1) - r1 * (-s1))) / 4 = -midM := by
  subst emidM eS1 eS0 eD1 eD0
  ring

/-- The product of two Φ+ pairs, one in (k, x) and one in (m, y), equals 1/2 times the sum, over the four Bell states, of that state of the kept photons k, m times the same state of the sent photons x, y. -/
theorem two_phi_plus_pairs_eq_half_sum_of_matching_bell_states (x0 x1 y0 y1 k0 k1 m0 m1 : ℝ) :
    (k0 * x0 + k1 * x1) * (m0 * y0 + m1 * y1) / 2 = 1 / 2 * ((k0 * m0 + k1 * m1) * (x0 * y0 + x1 * y1) / 2 + (k0 * m0 - k1 * m1) * (x0 * y0 - x1 * y1) / 2 + (k0 * m1 + k1 * m0) * (x0 * y1 + x1 * y0) / 2 + (k0 * m1 - k1 * m0) * (x0 * y1 - x1 * y0) / 2) := by
  ring

end TimeBinBellAnalyserWithAn
